import Mathlib

/-!
# Canonical recursion for ideal bosons and fermions in two and three orbitals

Non-interacting identical particles are in canonical equilibrium at inverse temperature β = 1/(k_B T). They occupy three one-particle states (orbitals) with positive Boltzmann factors exp(−βε), called x, y and w, or two orbitals with factors x and y. A1, A2, A3 and A4 are the power sums xᵏ + yᵏ + wᵏ for k = 1, 2, 3, 4, that is, the one-particle partition function at temperature T/k. B2 and B3 are the partition functions of two and three bosons, F2 and F3 those of two and three fermions. Each is given as the sum, over the allowed occupations, of products of Boltzmann factors; fermions occupy an orbital at most once. Derivatives are taken with respect to x at fixed y and w. For a partition function Z, x(∂Z/∂x)/Z is the mean occupation of the orbital with factor x.
-/

open Real

namespace CanonicalRecursionForIdealBosonsAnd

/-- For two bosons in three orbitals, the partition function is (A1² + A2)/2. -/
theorem two_boson_partition_function_from_power_sums (x y w A1 A2 B2 : ℝ) (hx : 0 < x) (hy : 0 < y) (hw : 0 < w) (eA1 : A1 = x + y + w)
    (eA2 : A2 = x ^ 2 + y ^ 2 + w ^ 2)
    (eB2 : B2 = x ^ 2 + y ^ 2 + w ^ 2 + x * y + x * w + y * w) :
    B2 = (A1 ^ 2 + A2) / 2 := by
  subst eB2 eA2 eA1
  ring

/-- For two fermions in three orbitals, the partition function is (A1² − A2)/2. -/
theorem two_fermion_partition_function_from_power_sums (x y w A1 A2 F2 : ℝ) (hx : 0 < x) (hy : 0 < y) (hw : 0 < w) (eA1 : A1 = x + y + w)
    (eA2 : A2 = x ^ 2 + y ^ 2 + w ^ 2) (eF2 : F2 = x * y + x * w + y * w) :
    F2 = (A1 ^ 2 - A2) / 2 := by
  subst eF2 eA2 eA1
  ring

/-- For three bosons in three orbitals, the partition function follows from the two-boson one and the power sums as B3 = (A1·B2 + A2·A1 + A3)/3. -/
theorem three_boson_partition_function_recursion (x y w A1 A2 A3 B2 B3 : ℝ) (hx : 0 < x) (hy : 0 < y) (hw : 0 < w) (eA1 : A1 = x + y + w)
    (eA2 : A2 = x ^ 2 + y ^ 2 + w ^ 2) (eA3 : A3 = x ^ 3 + y ^ 3 + w ^ 3)
    (eB2 : B2 = x ^ 2 + y ^ 2 + w ^ 2 + x * y + x * w + y * w)
    (eB3 : B3 = x ^ 3 + y ^ 3 + w ^ 3 + x ^ 2 * (y + w) + y ^ 2 * (x + w) + w ^ 2 * (x + y) + x * y * w) :
    B3 = (A1 * B2 + A2 * A1 + A3) / 3 := by
  subst eB3 eB2 eA3 eA2 eA1
  ring

/-- For three fermions in three orbitals, the partition function follows from the two-fermion one and the power sums as F3 = (A1·F2 − A2·A1 + A3)/3. -/
theorem three_fermion_partition_function_recursion (x y w A1 A2 A3 F2 F3 : ℝ) (hx : 0 < x) (hy : 0 < y) (hw : 0 < w) (eA1 : A1 = x + y + w)
    (eA2 : A2 = x ^ 2 + y ^ 2 + w ^ 2) (eA3 : A3 = x ^ 3 + y ^ 3 + w ^ 3)
    (eF2 : F2 = x * y + x * w + y * w) (eF3 : F3 = x * y * w) :
    F3 = (A1 * F2 - A2 * A1 + A3) / 3 := by
  subst eF3 eF2 eA3 eA2 eA1
  ring

/-- For three bosons in three orbitals, the partition function is (A1³ + 3·A1·A2 + 2·A3)/6. -/
theorem three_boson_partition_function_from_power_sums (x y w A1 A2 A3 B3 : ℝ) (hx : 0 < x) (hy : 0 < y) (hw : 0 < w) (eA1 : A1 = x + y + w)
    (eA2 : A2 = x ^ 2 + y ^ 2 + w ^ 2) (eA3 : A3 = x ^ 3 + y ^ 3 + w ^ 3)
    (eB3 : B3 = x ^ 3 + y ^ 3 + w ^ 3 + x ^ 2 * (y + w) + y ^ 2 * (x + w) + w ^ 2 * (x + y) + x * y * w) :
    B3 = (A1 ^ 3 + 3 * A1 * A2 + 2 * A3) / 6 := by
  subst eB3 eA3 eA2 eA1
  ring

/-- For three fermions in three orbitals, the partition function xyw equals (A1³ − 3·A1·A2 + 2·A3)/6. -/
theorem three_fermion_partition_function_from_power_sums (x y w A1 A2 A3 F3 : ℝ) (hx : 0 < x) (hy : 0 < y) (hw : 0 < w) (eA1 : A1 = x + y + w)
    (eA2 : A2 = x ^ 2 + y ^ 2 + w ^ 2) (eA3 : A3 = x ^ 3 + y ^ 3 + w ^ 3)
    (eF3 : F3 = x * y * w) :
    F3 = (A1 ^ 3 - 3 * A1 * A2 + 2 * A3) / 6 := by
  subst eF3 eA3 eA2 eA1
  ring

/-- For two orbitals, the cube of the first power sum equals the third power sum plus 3xy(x + y). -/
theorem two_orbital_cube_of_first_power_sum (x y : ℝ) (hx : 0 < x) (hy : 0 < y) :
    (x + y) ^ 3 = x ^ 3 + y ^ 3 + 3 * x * y * (x + y) := by
  ring

/-- For two orbitals, the product of the first and second power sums equals the third power sum plus xy(x + y). -/
theorem two_orbital_product_of_first_and_second_power_sums (x y : ℝ) (hx : 0 < x) (hy : 0 < y) :
    (x + y) * (x ^ 2 + y ^ 2) = x ^ 3 + y ^ 3 + x * y * (x + y) := by
  ring

/-- For three orbitals, A1·F3 − A2·F2 + A3·A1 equals A4, so the alternating sum in the recursion for four fermions is zero. -/
theorem four_fermion_recursion_sum_vanishes_in_three_orbitals (x y w A1 A2 A3 A4 F2 F3 : ℝ) (hx : 0 < x) (hy : 0 < y) (hw : 0 < w)
    (eA1 : A1 = x + y + w) (eA2 : A2 = x ^ 2 + y ^ 2 + w ^ 2)
    (eA3 : A3 = x ^ 3 + y ^ 3 + w ^ 3) (eA4 : A4 = x ^ 4 + y ^ 4 + w ^ 4)
    (eF2 : F2 = x * y + x * w + y * w) (eF3 : F3 = x * y * w) :
    A1 * F3 - A2 * F2 + A3 * A1 = A4 := by
  subst eF3 eF2 eA4 eA3 eA2 eA1
  ring

/-- For three fermions in three orbitals, x·∂F3/∂x, which is F3 times the mean occupation of the orbital with factor x, equals the alternating sum x·F2 − x²·A1 + x³. -/
theorem three_fermion_occupation_alternating_sum (x y w A1 F2 : ℝ) (hx : 0 < x) (hy : 0 < y) (hw : 0 < w) (eA1 : A1 = x + y + w)
    (eF2 : F2 = x * y + x * w + y * w) :
    x * deriv (fun x ↦ x * y * w) x = x * F2 - x ^ 2 * A1 + x ^ 3 := by
  subst eF2 eA1
  have hder : HasDerivAt (fun x ↦ x * y * w) _ x :=
    ((hasDerivAt_id' _).mul_const y).mul_const w
  rw [hder.deriv]
  ring

/-- With three orbitals, the mean occupation of the orbital with factor x for three fermions equals x·F2/F3 times one minus its mean occupation for two fermions. -/
theorem three_fermion_occupation_from_two_fermion_occupation (x y w F2 F3 : ℝ) (hx : 0 < x) (hy : 0 < y) (hw : 0 < w)
    (eF2 : F2 = x * y + x * w + y * w) (eF3 : F3 = x * y * w) :
    x * deriv (fun x ↦ x * y * w) x / F3 = x * (F2 / F3) * (1 - x * deriv (fun x ↦ x * y + x * w + y * w) x / F2) := by
  subst eF3 eF2
  have hder1 : HasDerivAt (fun x ↦ x * y * w) _ x :=
    ((hasDerivAt_id' _).mul_const y).mul_const w
  have hder2 : HasDerivAt (fun x ↦ x * y + x * w + y * w) _ x :=
    (((hasDerivAt_id' _).mul_const y).fun_add ((hasDerivAt_id' _).mul_const w)).add_const (y * w)
  rw [hder1.deriv, hder2.deriv]
  field_simp
  ring

/-- For three bosons in three orbitals, the total weight of the states in which the orbital with factor x is occupied, written as B3 minus its value at x = 0, equals x·B2. -/
theorem three_boson_weight_of_states_with_orbital_occupied (x y w B2 B3 : ℝ) (hx : 0 < x) (hy : 0 < y) (hw : 0 < w)
    (eB2 : B2 = x ^ 2 + y ^ 2 + w ^ 2 + x * y + x * w + y * w)
    (eB3 : B3 = x ^ 3 + y ^ 3 + w ^ 3 + x ^ 2 * (y + w) + y ^ 2 * (x + w) + w ^ 2 * (x + y) + x * y * w) :
    B3 - (0 ^ 3 + y ^ 3 + w ^ 3 + 0 ^ 2 * (y + w) + y ^ 2 * (0 + w) + w ^ 2 * (0 + y) + 0 * y * w) = x * B2 := by
  subst eB3 eB2
  ring

end CanonicalRecursionForIdealBosonsAnd
